import Mathlib

/-!
# Line-edge roughness and the variance of the averaged gate length

The two edges of a transistor gate line wander about their intended straight lines, so the local gate length varies along the gate width. Each edge displacement has zero mean and an autocovariance that decays exponentially with the separation along the edge; the cross-covariance of the two edges has the same shape. The gate length is averaged over the width. The symbol w is the gate width divided by the correlation length of the edge roughness. The expression 2(w − 1 + exp(−w))/w² is the averaging factor: the variance of the averaged gate length is this factor times the variance of the local gate length.
-/

open Real

namespace LineEdgeRoughnessAndTheVariance

/-- The averaging factor equals the wide-gate law 2/w times the correction 1 − (1 − exp(−w))/w. -/
theorem averaging_factor_eq_wide_gate_law_mul_correction (w : ℝ) (hw : 0 < w) :
    2 * (w - 1 + exp (-w)) / w ^ 2 = 2 / w * (1 - (1 - exp (-w)) / w) := by
  field_simp
  ring

/-- The local exponent with which the averaging factor falls as the scaled width grows, −w times the derivative of the factor's natural logarithm with respect to w, equals 1 − (1 − (1 + w) exp(−w))/(w − 1 + exp(−w)). -/
theorem local_exponent_of_averaging_factor (w : ℝ) (hw : 0 < w) (hne : w - 1 + exp (-w) ≠ 0) :
    (-w) * deriv (fun w ↦ log (2 * (w - 1 + exp (-w)) / w ^ 2)) w = 1 - (1 - (1 + w) * exp (-w)) / (w - 1 + exp (-w)) := by
  have hder : HasDerivAt (fun w ↦ log (2 * (w - 1 + exp (-w)) / w ^ 2)) _ w :=
    (((((hasDerivAt_id' _).sub_const 1).fun_add (hasDerivAt_id' _).fun_neg.exp).const_mul 2).fun_div ((hasDerivAt_id' _).fun_pow 2) (by positivity)).log (by positivity)
  rw [hder.deriv]
  field_simp
  ring

end LineEdgeRoughnessAndTheVariance
